import Mathlib

/-!
# End values of the exchange-correlation kernel of the electron gas: algebraic steps

An electron gas of density n has exchange-correlation energy ε per electron; θ = n d/dn. Its long-wavelength kernel has static and infinite-frequency values given by n·f₀ = θε + θ²ε and n·f∞ = 2T_c + (4/15)U (sum rules, assuming limits interchange). The virial theorem gives the kinetic correlation energy T_c = 3θε − ε and interaction energy U = 2ε − 3θε. The third-moment sum rule contains the squared cosine between wave vectors k + q and q; there s = |q|/|k| and m is the cosine between k and q. In the virial substitution, p = −ε and r = −θε. In the Wigner correlation energy ε_c = −Aa/(r + Bb), Aa and Bb are positive parameters and r is instead the Wigner–Seitz radius, so θ = −(r/3) d/dr; x = r/(r + Bb).
-/

open Real

namespace EndValuesOfTheExchangeCorrelation

/-- For s > 0 and a nonzero denominator, the squared cosine between k + q and q, (m + s)²/(1 + 2sm + s²), equals 1 − (1 − m²)/(1 + 2sm + s²). -/
theorem shifted_squared_cosine_eq_one_sub (s m : ℝ) (hs : 0 < s) (hne : 1 + 2 * s * m + s ^ 2 ≠ 0) :
    (m + s) ^ 2 / (1 + 2 * s * m + s ^ 2) = 1 - (1 - m ^ 2) / (1 + 2 * s * m + s ^ 2) := by
  grind

/-- The derivative with respect to s of the squared cosine between k + q and q is 2m(1 − m²) at s = 0. -/
theorem shifted_squared_cosine_deriv_at_zero (m : ℝ) (hne : 1 + 2 * 0 * m + 0 ^ 2 ≠ 0) :
    deriv (fun s ↦ (m + s) ^ 2 / (1 + 2 * s * m + s ^ 2)) 0 = 2 * m * (1 - m ^ 2) := by
  have hder : HasDerivAt (fun s ↦ (m + s) ^ 2 / (1 + 2 * s * m + s ^ 2)) _ 0 :=
    (((hasDerivAt_id' _).const_add m).fun_pow 2).fun_div (((((hasDerivAt_id' _).const_mul 2).mul_const m).const_add 1).fun_add ((hasDerivAt_id' _).fun_pow 2)) (by positivity)
  rw [hder.deriv]
  ring

/-- For positive p = −ε and r = −θε, inserting −T_c = 3r − p and −U = 2p − 3r into −n·f∞ = −2T_c − (4/15)U gives (26/5)r − (22/15)p. -/
theorem virial_substitution_in_infinite_frequency_kernel (p r : ℝ) (hp : 0 < p) (hr : 0 < r) :
    2 * (3 * r - p) + 4 / 15 * (2 * p - 3 * r) = 26 / 5 * r - 22 / 15 * p := by
  ring

/-- For the Wigner correlation energy at radius r > 0, the derivative of y²·ε_c(yr) with respect to the scale factor y, taken at y = 1, equals 2ε_c − 3θε_c. -/
theorem wigner_scaling_deriv_eq_virial_combination (r Aa Bb : ℝ) (hr : 0 < r) (hAa : 0 < Aa) (hBb : 0 < Bb) :
    deriv (fun y ↦ y ^ 2 * ((-Aa) / (y * r + Bb))) 1 = 2 * ((-Aa) / (r + Bb)) - 3 * ((-r) / 3) * deriv (fun r ↦ (-Aa) / (r + Bb)) r := by
  have hder1 : HasDerivAt (fun y ↦ y ^ 2 * ((-Aa) / (y * r + Bb))) _ 1 :=
    ((hasDerivAt_id' _).fun_pow 2).fun_mul ((hasDerivAt_const _ (-Aa)).fun_div (((hasDerivAt_id' _).mul_const r).add_const Bb) (by positivity))
  have hder2 : HasDerivAt (fun r ↦ (-Aa) / (r + Bb)) _ r :=
    (hasDerivAt_const _ (-Aa)).fun_div ((hasDerivAt_id' _).add_const Bb) (by positivity)
  rw [hder1.deriv, hder2.deriv]
  ring

/-- For x > 0, the coefficient (26x − 22)/15 of the Wigner energy ε_c in n·f∞, minus its coefficient (2/9)x(1 + x) in n·f₀, equals −(10x² − 68x + 66)/45. -/
theorem wigner_coefficient_in_kernel_difference (x : ℝ) (hx : 0 < x) :
    (26 * x - 22) / 15 - 2 / 9 * x * (1 + x) = (-(10 * x ^ 2 - 68 * x + 66)) / 45 := by
  ring

end EndValuesOfTheExchangeCorrelation
